import Mathlib

/-!
# Two steps towards the resistivity of a metal with unpolarised impurity spins

Electrons in a free-electron band ε = ħ²k²/2m scatter off dilute, randomly placed impurity spins, treated in the Born approximation. The spin states of each impurity are degenerate and equally populated, so a scattering process and its reverse share one rate in the Boltzmann collision term. In the first theorem, f1 is the occupation of a given electron state and f2 that of a state it scatters into or out of.

The resistivity also involves the density of states at the Fermi energy. In the second theorem, En is the electron energy measured from the band bottom, ms the electron mass and hb the reduced Planck constant ħ. Then √(2·ms·En/hb²) is the wave number at energy En, and its cube divided by 3π² is the number of states per unit volume below En, counting both spin directions.
-/

open Real

namespace TwoStepsTowardsTheResistivityOf

/-- In the gain minus the loss between two electron states, each with its Pauli blocking factor, the products of occupations cancel and leave the difference f2 − f1. -/
theorem occupation_products_cancel_in_collision_term (f1 f2 : ℝ) :
    f2 * (1 - f1) - f1 * (1 - f2) = f2 - f1 := by
  ring

/-- For positive En, ms and hb, the number of free-electron states per unit volume below En, n = (√(2·ms·En/hb²))³/(3π²), has the derivative 3n/(2·En) with respect to En. -/
theorem free_electron_density_of_states_eq_three_n_div_two_energy (En ms hb : ℝ) (hEn : 0 < En) (hms : 0 < ms) (hhb : 0 < hb) :
    deriv (fun En ↦ (√(2 * ms * En / hb ^ 2)) ^ 3 / (3 * π ^ 2)) En = 3 * ((√(2 * ms * En / hb ^ 2)) ^ 3 / (3 * π ^ 2)) / (2 * En) := by
  have hder : HasDerivAt (fun En ↦ (√(2 * ms * En / hb ^ 2)) ^ 3 / (3 * π ^ 2)) _ En :=
    (((((hasDerivAt_id' _).const_mul (2 * ms)).div_const (hb ^ 2)).sqrt (by positivity)).fun_pow 3).div_const (3 * π ^ 2)
  rw [hder.deriv]
  grind

end TwoStepsTowardsTheResistivityOf
